import Mathlib

/-!
# Count rates and count fluctuations of a single-photon detector with dead time

A single-photon detector is dead for a fixed time tau after each registered count. Primary events (photon and dark triggers) form a Poisson process of constant rate n; there are no afterpulses, and full sensitivity returns when the dead time ends. Under the non-paralysable rule, primary events during the dead time have no effect; under the paralysable rule, every primary event restarts it.

The mean registered rate is mn = n/(1 + n·tau) in the non-paralysable case and r = n·exp(−n·tau) in the paralysable case. p is the Laplace variable belonging to the interval between successive registered counts. G is the integral, over delays from tau to ∞ after a registered count, of the non-paralysable rate of registered counts at that delay minus mn. Nc is the number of counts registered in a window of length T.
-/

open Real

namespace CountRatesAndCountFluctuationsOf

/-- For the non-paralysable detector, the variance 1/n² of the interval between counts, divided by the square of its mean (1 + n·tau)/n, equals the square of one minus tau times the registered rate n/(1 + n·tau). -/
theorem nonparalysable_interval_variance_over_mean_sq (n tau : ℝ) (hn : 0 < n) (htau : 0 < tau) :
    1 / n ^ 2 / ((1 + n * tau) / n) ^ 2 = (1 - tau * n / (1 + n * tau)) ^ 2 := by
  field_simp
  ring

/-- For the paralysable detector, the Laplace transform of the density of intervals between registered counts has the derivative −1/r with respect to p at p = 0. -/
theorem paralysable_interval_laplace_deriv_at_zero (n tau r : ℝ) (hn : 0 < n) (htau : 0 < tau)
    (hne : 1 - n * (1 - exp ((-(n + 0)) * tau)) / (n + 0) ≠ 0) (hne1 : n + 0 ≠ 0)
    (er : r = n * exp ((-n) * tau)) :
    deriv (fun p ↦ n * exp ((-(n + p)) * tau) / (n + p) / (1 - n * (1 - exp ((-(n + p)) * tau)) / (n + p))) 0 = (-1) / r := by
  subst er
  have hder : HasDerivAt (fun p ↦ n * exp ((-(n + p)) * tau) / (n + p) / (1 - n * (1 - exp ((-(n + p)) * tau)) / (n + p))) _ 0 :=
    (((((hasDerivAt_id' _).const_add n).fun_neg.mul_const tau).exp.const_mul n).fun_div ((hasDerivAt_id' _).const_add n) (by positivity)).fun_div (((((((hasDerivAt_id' _).const_add n).fun_neg.mul_const tau).exp.const_sub 1).const_mul n).fun_div ((hasDerivAt_id' _).const_add n) (by positivity)).const_sub 1) (by positivity)
  rw [hder.deriv]
  grind

/-- The derivative of the paralysable registered rate n·exp(−n·tau) with respect to the primary rate n is (1 − n·tau)·exp(−n·tau). -/
theorem paralysable_rate_deriv_primary_rate (n tau : ℝ) (hn : 0 < n) (htau : 0 < tau) :
    deriv (fun n ↦ n * exp ((-n) * tau)) n = (1 - n * tau) * exp ((-n) * tau) := by
  have hder : HasDerivAt (fun n ↦ n * exp ((-n) * tau)) _ n :=
    (hasDerivAt_id' _).fun_mul ((hasDerivAt_id' _).fun_neg.mul_const tau).exp
  rw [hder.deriv]
  ring

/-- For the non-paralysable detector, the value G = n·mn·tau²/(2(1 + n·tau)) satisfies the integrated balance equation G = −n(−mn·tau²/2 + tau·G). -/
theorem nonparalysable_excess_integral_solves_balance (n tau mn G : ℝ) (hn : 0 < n) (htau : 0 < tau) (emn : mn = n / (1 + n * tau))
    (eG : G = n * mn * tau ^ 2 / (2 * (1 + n * tau))) :
    G = (-n) * ((-mn) * tau ^ 2 / 2 + tau * G) := by
  subst eG emn
  field_simp
  ring

/-- With this value of G, the long-time ratio of variance to mean of the non-paralysable count, written as 1 + 2(−mn·tau + G), equals (1 − mn·tau)². -/
theorem nonparalysable_variance_to_mean_from_pairs (n tau mn G : ℝ) (hn : 0 < n) (htau : 0 < tau) (emn : mn = n / (1 + n * tau))
    (eG : G = n * mn * tau ^ 2 / (2 * (1 + n * tau))) :
    1 + 2 * ((-mn) * tau + G) = (1 - mn * tau) ^ 2 := by
  subst eG emn
  field_simp
  ring

/-- For the non-paralysable detector, the derivative of the corrected primary rate Nc/(T − Nc·tau) with respect to Nc, times the standard deviation √Nc·(1 − Nc·tau/T) of the count, equals the corrected rate divided by √Nc. -/
theorem corrected_rate_uncertainty_eq_rate_div_sqrt_counts (tau T Nc : ℝ) (htau : 0 < tau) (hT : 0 < T) (hNc : 0 < Nc) (hne : T - Nc * tau ≠ 0) :
    deriv (fun Nc ↦ Nc / (T - Nc * tau)) Nc * √Nc * (1 - Nc * tau / T) = Nc / (T - Nc * tau) / √Nc := by
  have hder : HasDerivAt (fun Nc ↦ Nc / (T - Nc * tau)) _ Nc :=
    (hasDerivAt_id' _).fun_div (((hasDerivAt_id' _).mul_const tau).const_sub T) hne
  rw [hder.deriv]
  field_simp
  rw [Real.sq_sqrt (by positivity)]
  ring

end CountRatesAndCountFluctuationsOf
